import Mathlib

/-!
# Linear quadrupole model of acetylene: sensitivity to charge and bond lengths

Acetylene, H–C≡C–H, is modelled as four point charges on the z axis in vacuum: −qs on the carbons at z = ±za and +qs on the hydrogens at z = ±zb. The C–C distance is ds and the C–H distance is ls, so za = ds/2 and zb = ds/2 + ls. Ths = 2·qs·ls·(ds + ls) is the quadrupole moment Θ. A probe sits at distance r from the centre, at polar angle th from the positive z axis. W2 is (4πε₀)² times the squared electric field there in the quadrupole approximation, which applies for r ≫ zb; it is taken as given that W2 = 9·Ths²/(4r⁸)·(5cos⁴th − 2cos²th + 1). The variable u stands for cos th. The quantities qs, ds, ls, r, th and u are assumed positive.
-/

open Real

namespace LinearQuadrupoleModelOfAcetyleneSensitivity

/-- The second moment of the four charges, 2·qs·zb² − 2·qs·za², equals Ths = 2·qs·ls·(ds + ls). -/
theorem second_moment_in_terms_of_bond_lengths (qs ds ls Ths za zb : ℝ) (hqs : 0 < qs) (hds : 0 < ds) (hls : 0 < ls)
    (eThs : Ths = 2 * qs * ls * (ds + ls)) (eza : za = ds / 2) (ezb : zb = ds / 2 + ls) :
    2 * qs * zb ^ 2 - 2 * qs * za ^ 2 = Ths := by
  subst ezb eza eThs
  ring

/-- At fixed bond lengths, the logarithmic derivative of the quadrupole moment with respect to the charge, (qs/Ths)·∂Ths/∂qs, is 1. -/
theorem quadrupole_moment_log_derivative_in_charge (qs ds ls Ths : ℝ) (hqs : 0 < qs) (hds : 0 < ds) (hls : 0 < ls)
    (eThs : Ths = 2 * qs * ls * (ds + ls)) :
    qs * deriv (fun qs ↦ 2 * qs * ls * (ds + ls)) qs / Ths = 1 := by
  subst eThs
  have hder : HasDerivAt (fun qs ↦ 2 * qs * ls * (ds + ls)) _ qs :=
    (((hasDerivAt_id' _).const_mul 2).mul_const ls).mul_const (ds + ls)
  rw [hder.deriv]
  field_simp

/-- At fixed charge and C–C distance, the logarithmic derivative of the quadrupole moment with respect to the C–H distance, (ls/Ths)·∂Ths/∂ls, is (ds + 2·ls)/(ds + ls). -/
theorem quadrupole_moment_log_derivative_in_ch_distance (qs ds ls Ths : ℝ) (hqs : 0 < qs) (hds : 0 < ds) (hls : 0 < ls)
    (eThs : Ths = 2 * qs * ls * (ds + ls)) :
    ls * deriv (fun ls ↦ 2 * qs * ls * (ds + ls)) ls / Ths = (ds + 2 * ls) / (ds + ls) := by
  subst eThs
  have hder : HasDerivAt (fun ls ↦ 2 * qs * ls * (ds + ls)) _ ls :=
    ((hasDerivAt_id' _).const_mul (2 * qs)).fun_mul ((hasDerivAt_id' _).const_add ds)
  rw [hder.deriv]
  field_simp
  ring

/-- At fixed charge and C–H distance, the logarithmic derivative of the quadrupole moment with respect to the C–C distance, (ds/Ths)·∂Ths/∂ds, is ds/(ds + ls). -/
theorem quadrupole_moment_log_derivative_in_cc_distance (qs ds ls Ths : ℝ) (hqs : 0 < qs) (hds : 0 < ds) (hls : 0 < ls)
    (eThs : Ths = 2 * qs * ls * (ds + ls)) :
    ds * deriv (fun ds ↦ 2 * qs * ls * (ds + ls)) ds / Ths = ds / (ds + ls) := by
  subst eThs
  have hder : HasDerivAt (fun ds ↦ 2 * qs * ls * (ds + ls)) _ ds :=
    ((hasDerivAt_id' _).add_const ls).const_mul (2 * qs * ls)
  rw [hder.deriv]
  field_simp

/-- At fixed bond lengths and probe position, the scaled squared quadrupole field satisfies qs·∂W2/∂qs = 2·W2. -/
theorem squared_field_log_derivative_in_charge (qs ds ls r th Ths W2 : ℝ) (hqs : 0 < qs) (hds : 0 < ds) (hls : 0 < ls) (hr : 0 < r)
    (hth : 0 < th) (eThs : Ths = 2 * qs * ls * (ds + ls))
    (eW2 : W2 = 9 * Ths ^ 2 / (4 * r ^ 8) * (5 * (cos th) ^ 4 - 2 * (cos th) ^ 2 + 1)) :
    qs * deriv (fun qs ↦ 9 * (2 * qs * ls * (ds + ls)) ^ 2 / (4 * r ^ 8) * (5 * (cos th) ^ 4 - 2 * (cos th) ^ 2 + 1)) qs = 2 * W2 := by
  subst eW2 eThs
  have hder : HasDerivAt (fun qs ↦ 9 * (2 * qs * ls * (ds + ls)) ^ 2 / (4 * r ^ 8) * (5 * (cos th) ^ 4 - 2 * (cos th) ^ 2 + 1)) _ qs :=
    (((((((hasDerivAt_id' _).const_mul 2).mul_const ls).mul_const (ds + ls)).fun_pow 2).const_mul 9).div_const (4 * r ^ 8)).mul_const (5 * (cos th) ^ 4 - 2 * (cos th) ^ 2 + 1)
  rw [hder.deriv]
  ring

/-- The derivatives of the quadrupole moment with respect to the two bond lengths satisfy ls·∂Ths/∂ls + ds·∂Ths/∂ds = 2·Ths. -/
theorem bond_length_log_derivatives_sum_to_two (qs ds ls Ths : ℝ) (hqs : 0 < qs) (hds : 0 < ds) (hls : 0 < ls)
    (eThs : Ths = 2 * qs * ls * (ds + ls)) :
    ls * deriv (fun ls ↦ 2 * qs * ls * (ds + ls)) ls + ds * deriv (fun ds ↦ 2 * qs * ls * (ds + ls)) ds = 2 * Ths := by
  subst eThs
  have hder1 : HasDerivAt (fun ls ↦ 2 * qs * ls * (ds + ls)) _ ls :=
    ((hasDerivAt_id' _).const_mul (2 * qs)).fun_mul ((hasDerivAt_id' _).const_add ds)
  have hder2 : HasDerivAt (fun ds ↦ 2 * qs * ls * (ds + ls)) _ ds :=
    ((hasDerivAt_id' _).add_const ls).const_mul (2 * qs * ls)
  rw [hder1.deriv, hder2.deriv]
  ring

/-- The angular factor of the squared quadrupole field, 5u⁴ − 2u² + 1, equals 5(u² − 1/5)² + 4/5. -/
theorem squared_field_angular_factor_completed_square (u : ℝ) (hu : 0 < u) :
    5 * u ^ 4 - 2 * u ^ 2 + 1 = 5 * (u ^ 2 - 1 / 5) ^ 2 + 4 / 5 := by
  ring

end LinearQuadrupoleModelOfAcetyleneSensitivity
